import Mathlib

/-!
# Electron detachment from a p shell: asymmetry parameter, radial integrals and d-wave share

One linearly polarised photon detaches an electron from a randomly oriented p shell (dipole approximation, no spin–orbit coupling). The outgoing s and d waves have radial integrals R_s, R_d and phase shifts δ₀, δ₂. Here eta = R_d/R_s, dl = δ₂−δ₀, and b3 is the asymmetry parameter β in the emission pattern 1+βP₂(cos θ), with θ measured from the polarisation.

The zero-range model takes free outgoing waves and the unnormalised bound radial function f = exp(−ρ)(1/ρ+1/ρ²), where ρ = κr and 1/κ is the decay length. Then q is the electron's wave number divided by κ. Gq is G(q) = ∫₀^∞ j₁(qρ)fρ² dρ, with j₁ the spherical Bessel function; its value q/(1+q²) is taken as given. Finally, ep = q² is electron energy divided by binding energy, etaE is this model's R_d/R_s, and sE is the d wave's share of the total cross section.
-/

open Real

namespace ElectronDetachmentFromAPShell

/-- For bound angular momentum l = 1, with s and d radial integrals in the ratio 1 : eta and phase difference dl, the Cooper–Zare expression equals the p-shell asymmetry parameter b3 = (2·eta² − 4·eta·cos dl)/(1 + 2·eta²). -/
theorem cooper_zare_formula_reduces_to_p_shell_asymmetry (dl eta b3 : ℝ) (hne : 1 + 2 * eta ^ 2 ≠ 0)
    (hne1 : (2 * 1 + 1) * (1 * 1 ^ 2 + (1 + 1) * eta ^ 2) ≠ 0)
    (eb3 : b3 = (2 * eta ^ 2 - 4 * eta * cos dl) / (1 + 2 * eta ^ 2)) :
    (1 * (1 - 1) * 1 ^ 2 + (1 + 1) * (1 + 2) * eta ^ 2 - 6 * 1 * (1 + 1) * eta * 1 * cos dl) / ((2 * 1 + 1) * (1 * 1 ^ 2 + (1 + 1) * eta ^ 2)) = b3 := by
  subst eb3
  field_simp
  ring

/-- For q > 0 and G(q) = q/(1 + q²), the combination 2G/q + dG/dq, which represents κ⁴R_s in the zero-range model, equals (3 + q²)/(1 + q²)². -/
theorem s_wave_radial_combination_closed_form (q Gq : ℝ) (hq : 0 < q) (eGq : Gq = q / (1 + q ^ 2)) :
    2 * Gq / q + deriv (fun q ↦ q / (1 + q ^ 2)) q = (3 + q ^ 2) / (1 + q ^ 2) ^ 2 := by
  subst eGq
  have hder : HasDerivAt (fun q ↦ q / (1 + q ^ 2)) _ q :=
    (hasDerivAt_id' _).fun_div (((hasDerivAt_id' _).fun_pow 2).const_add 1) (by positivity)
  rw [hder.deriv]
  field_simp
  ring

/-- For q > 0 and G(q) = q/(1 + q²), the combination G/q − dG/dq, which represents κ⁴R_d in the zero-range model, equals 2q²/(1 + q²)². -/
theorem d_wave_radial_combination_closed_form (q Gq : ℝ) (hq : 0 < q) (eGq : Gq = q / (1 + q ^ 2)) :
    Gq / q - deriv (fun q ↦ q / (1 + q ^ 2)) q = 2 * q ^ 2 / (1 + q ^ 2) ^ 2 := by
  subst eGq
  have hder : HasDerivAt (fun q ↦ q / (1 + q ^ 2)) _ q :=
    (hasDerivAt_id' _).fun_div (((hasDerivAt_id' _).fun_pow 2).const_add 1) (by positivity)
  rw [hder.deriv]
  field_simp
  ring

/-- For reduced energy ep > 0 and the ratio of radial integrals etaE = 2·ep/(3 + ep), the d-wave share 2·etaE²/(1 + 2·etaE²) equals sE = 8·ep²/[3(3 + 2·ep + 3·ep²)]. -/
theorem d_wave_share_in_terms_of_reduced_energy (ep etaE sE : ℝ) (hep : 0 < ep) (eetaE : etaE = 2 * ep / (3 + ep))
    (esE : sE = 8 * ep ^ 2 / (3 * (3 + 2 * ep + 3 * ep ^ 2))) :
    2 * etaE ^ 2 / (1 + 2 * etaE ^ 2) = sE := by
  subst esE eetaE
  field_simp
  ring

end ElectronDetachmentFromAPShell
